import Mathlib

/-!
# Hydrogen coverage of a silicon surface under silane

Silane reacts on a silicon surface and leaves four hydrogen atoms per molecule on surface sites. Adsorption needs two free sites, the sites are filled at random, and hydrogen leaves at a rate proportional to its coverage, with rate constant k. The coverage y, the fraction of sites filled, then obeys dy/dt = k[a(1 − y)² − y].

Here a = 4S₀F/(kNs), where F is the flux of silane molecules onto the surface, S₀ their reaction probability on a hydrogen-free surface, and Ns the number of sites per area. The symbols r1 and r2 are the smaller and the larger root of the bracket as a quadratic in y; r1 is the steady coverage. Where the steady coverage is itself the variable, it is called th, and a = th/(1 − th)².
-/

open Real

namespace HydrogenCoverageOfASiliconSurface

/-- The net rate of change of the coverage, divided by k, equals a(y − r1)(y − r2). -/
theorem net_rate_factors_through_roots (a y r1 r2 : ℝ) (ha : 0 < a) (hy : 0 < y)
    (er1 : r1 = (2 * a + 1 - √(1 + 4 * a)) / (2 * a))
    (er2 : r2 = (2 * a + 1 + √(1 + 4 * a)) / (2 * a)) :
    a * (1 - y) ^ 2 - y = a * (y - r1) * (y - r2) := by
  subst er2 er1
  grind

/-- The steady coverage r1 and the second root r2 of the hydrogen balance have the product 1. -/
theorem product_of_roots_eq_one (a r1 r2 : ℝ) (ha : 0 < a) (er1 : r1 = (2 * a + 1 - √(1 + 4 * a)) / (2 * a))
    (er2 : r2 = (2 * a + 1 + √(1 + 4 * a)) / (2 * a)) :
    r1 * r2 = 1 := by
  subst er2 er1
  grind

/-- The derivative of ln a with respect to ln th, with a = th/(1 − th)² as the steady state requires, is (1 + th)/(1 − th). -/
theorem log_derivative_of_a_wrt_steady_coverage (th : ℝ) (hth : 0 < th) (hne : (1 - th) ^ 2 ≠ 0) (hne1 : 1 - th ≠ 0) :
    th * deriv (fun th ↦ log (th / (1 - th) ^ 2)) th = (1 + th) / (1 - th) := by
  have hder : HasDerivAt (fun th ↦ log (th / (1 - th) ^ 2)) _ th :=
    ((hasDerivAt_id' _).fun_div (((hasDerivAt_id' _).const_sub 1).fun_pow 2) hne).log (by positivity)
  rw [hder.deriv]
  field_simp
  ring

end HydrogenCoverageOfASiliconSurface
